import Mathlib

/-!
# Growth rate of silicon from silane with gas transport and surface reaction in series

Silicon grows on a flat wafer from silane diluted in hydrogen. In the steady state, silane diffuses through a gas layer and is consumed at the surface by an irreversible first-order reaction. Each consumed molecule leaves one silicon atom in the film. The growth rate is then sc / sn · sk · sg / (sk + sg).

Here sc is the number density of silane molecules at the outer edge of the layer, sn the number density of atoms in the film, sk the surface reaction coefficient, and sg the gas transfer coefficient, which is the diffusion coefficient divided by the layer thickness.

For the pressure dependence, the gas is ideal and sg is inversely proportional to the total pressure sp. The silane mole fraction at the outer edge is sx, st is the Boltzmann constant times the temperature, and se is the product of sp and the gas transfer coefficient.
-/

open Real

namespace GrowthRateOfSiliconFromSilane

/-- When the surface reaction coefficient equals the gas transfer coefficient sg, the growth rate is half of the transport-limited rate sc · sg / sn. -/
theorem growth_rate_at_equal_coefficients (sc sg sn : ℝ) (hsc : 0 < sc) (hsg : 0 < sg) (hsn : 0 < sn) :
    sc / sn * sg * sg / (sg + sg) = sc * sg / (2 * sn) := by
  field_simp
  ring

/-- The derivative of the logarithm of the growth rate with respect to sk, multiplied by sk, equals sg / (sk + sg). The other quantities are held fixed. -/
theorem relative_response_to_surface_reaction (sc sk sg sn : ℝ) (hsc : 0 < sc) (hsk : 0 < sk) (hsg : 0 < sg) (hsn : 0 < sn) :
    sk * deriv (fun sk ↦ log (sc / sn * sk * sg / (sk + sg))) sk = sg / (sk + sg) := by
  have hder : HasDerivAt (fun sk ↦ log (sc / sn * sk * sg / (sk + sg))) _ sk :=
    ((((hasDerivAt_id' _).const_mul (sc / sn)).mul_const sg).fun_div ((hasDerivAt_id' _).add_const sg) (by positivity)).log (by positivity)
  rw [hder.deriv]
  field_simp
  ring

/-- The derivative of the logarithm of the growth rate with respect to sg, multiplied by sg, equals sk / (sk + sg). The other quantities are held fixed. -/
theorem relative_response_to_gas_transfer (sc sk sg sn : ℝ) (hsc : 0 < sc) (hsk : 0 < sk) (hsg : 0 < sg) (hsn : 0 < sn) :
    sg * deriv (fun sg ↦ log (sc / sn * sk * sg / (sk + sg))) sg = sk / (sk + sg) := by
  have hder : HasDerivAt (fun sg ↦ log (sc / sn * sk * sg / (sk + sg))) _ sg :=
    (((hasDerivAt_id' _).const_mul (sc / sn * sk)).fun_div ((hasDerivAt_id' _).const_add sk) (by positivity)).log (by positivity)
  rw [hder.deriv]
  field_simp
  ring

/-- With the silane number density sx · sp / st and the gas transfer coefficient se / sp, the growth rate equals sx · se / (sn · st) times sp / (sp + se / sk). -/
theorem growth_rate_as_function_of_pressure (sk sn sx sp st se : ℝ) (hsk : 0 < sk) (hsn : 0 < sn) (hsx : 0 < sx) (hsp : 0 < sp)
    (hst : 0 < st) (hse : 0 < se) :
    sx * sp / st / sn * sk * (se / sp) / (sk + se / sp) = sx * se / (sn * st) * sp / (sp + se / sk) := by
  field_simp

end GrowthRateOfSiliconFromSilane
